import Mathlib

/-!
# Two harmonically coupled electrons: normal modes and the Gaussian density matrix

Two electrons in a one-dimensional singlet, at positions x and y, have trap energy wsq·(x² + y²)/2 and repulsion −lm·(x − y)²/2 (atomic units); wsq is the squared, time-dependent trap frequency. Starting from the ground state, the wave function remains a product of Gaussians in ξ = (x + y)/√2 and η = (x − y)/√2, with standard deviations a and b, whose time derivatives are ad and bd. Each position has variance sg2, sgd is the time derivative of √sg2, and cc is the positions' correlation coefficient. The one-electron density matrix has modulus n(X)·exp(−thet·u²/2), where n is the density, X the midpoint and u the separation of its arguments. For the doubly occupied Kohn–Sham orbital with the same density, 1/(4·sg2) replaces thet. The expressions for sg2, sgd, cc and thet in terms of the mode widths and their rates are taken as premises.
-/

open Real

namespace TwoHarmonicallyCoupledElectronsNormalModes

/-- The trap energy plus the repulsion of the two electrons equals wsq·ξ²/2 + (wsq − 2·lm)·η²/2, where ξ = (x + y)/√2 and η = (x − y)/√2. -/
theorem potential_energy_separates_in_normal_modes (x y lm wsq : ℝ) (hlm : 0 < lm) (hwsq : 0 < wsq) :
    wsq * (x ^ 2 + y ^ 2) / 2 - lm * (x - y) ^ 2 / 2 = wsq * (x + y) ^ 2 / 4 + (wsq - 2 * lm) * (x - y) ^ 2 / 4 := by
  ring

/-- With the given expressions for sg2, sgd and thet, the density-matrix parameter thet exceeds its Kohn–Sham value 1/(4·sg2) by [(a·bd − b·ad)² + (a² − b²)²/(4a²b²)]/(4·sg2). -/
theorem density_matrix_width_parameter_minus_kohn_sham_value (ad bd a b sg2 sgd thet : ℝ) (ha : 0 < a) (hb : 0 < b) (esg2 : sg2 = (a ^ 2 + b ^ 2) / 2)
    (esgd : sgd = (a * ad + b * bd) / (2 * √sg2))
    (ethet : thet = (ad ^ 2 + bd ^ 2) / 2 + (1 / a ^ 2 + 1 / b ^ 2) / 8 - sgd ^ 2) :
    thet - 1 / (4 * sg2) = ((a * bd - b * ad) ^ 2 + (a ^ 2 - b ^ 2) ^ 2 / (4 * a ^ 2 * b ^ 2)) / (4 * sg2) := by
  subst ethet esgd esg2
  field_simp
  rw [Real.sq_sqrt (by positivity)]
  ring

/-- The product a²b² of the two mode variances equals sg2²·(1 − cc²), where sg2 is the variance of each electron's position and cc is the correlation coefficient of the two positions. -/
theorem mode_variance_product_from_position_variance_and_correlation (a b cc sg2 : ℝ) (ha : 0 < a) (hb : 0 < b) (ecc : cc = (a ^ 2 - b ^ 2) / (a ^ 2 + b ^ 2))
    (esg2 : sg2 = (a ^ 2 + b ^ 2) / 2) :
    a ^ 2 * b ^ 2 = sg2 ^ 2 * (1 - cc ^ 2) := by
  subst esg2 ecc
  field_simp
  ring

end TwoHarmonicallyCoupledElectronsNormalModes
